import Mathlib

/-!
# The BET isotherm: linear form, monolayer capacity and slope of (1 − x)·v/vm

An ideal vapour adsorbs on a surface of identical, independent sites, each of which can hold a stack of molecules of unlimited height (the BET model). The variable x = p/p_sat is the pressure relative to the saturation pressure. The BET constant c is defined so that a site holding i ≥ 1 molecules has the statistical weight c·xⁱ relative to a bare site. The monolayer capacity vm is the amount adsorbed when the number of molecules equals the number of sites. For 0 < x < 1 the adsorbed amount is given by the BET isotherm, v = vm·c·x/((1 − x)(1 − x + c·x)), which is taken as the starting point. Equivalently, (1 − x)·v/vm = c·x/(1 + (c − 1)·x). The theorems take x, c and vm to be positive and the denominators to be nonzero.
-/

open Real

namespace TheBetIsothermLinearFormMonolayer

/-- If the adsorbed amount v follows the BET isotherm, then x/(v·(1 − x)) is a straight line in the relative pressure x, with intercept 1/(vm·c) and slope (c − 1)/(vm·c). -/
theorem bet_isotherm_linear_form (x c vm : ℝ) (hx : 0 < x) (hc : 0 < c) (hvm : 0 < vm)
    (hne : vm * c * x / ((1 - x) * (1 - x + c * x)) * (1 - x) ≠ 0)
    (hne1 : (1 - x) * (1 - x + c * x) ≠ 0) :
    x / (vm * c * x / ((1 - x) * (1 - x + c * x)) * (1 - x)) = 1 / (vm * c) + (c - 1) * x / (vm * c) := by
  grind

/-- The reciprocal of the sum of the intercept 1/(vm·c) and the slope (c − 1)/(vm·c) of the BET line equals the monolayer capacity vm. -/
theorem monolayer_capacity_eq_inv_intercept_add_slope (c vm : ℝ) (hc : 0 < c) (hvm : 0 < vm) (hne : 1 / (vm * c) + (c - 1) / (vm * c) ≠ 0) :
    1 / (1 / (vm * c) + (c - 1) / (vm * c)) = vm := by
  grind

/-- The derivative of c·x/(1 + (c − 1)·x), the BET expression for (1 − x)·v/vm, with respect to the relative pressure x is c/(1 + (c − 1)·x)². -/
theorem deriv_bet_coverage_times_one_sub_relative_pressure (x c : ℝ) (hx : 0 < x) (hc : 0 < c) (hne : 1 + (c - 1) * x ≠ 0)
    (hne1 : (1 + (c - 1) * x) ^ 2 ≠ 0) :
    deriv (fun x ↦ c * x / (1 + (c - 1) * x)) x = c / (1 + (c - 1) * x) ^ 2 := by
  have hder : HasDerivAt (fun x ↦ c * x / (1 + (c - 1) * x)) _ x :=
    ((hasDerivAt_id' _).const_mul c).fun_div (((hasDerivAt_id' _).const_mul (c - 1)).const_add 1) hne
  rw [hder.deriv]
  ring

end TheBetIsothermLinearFormMonolayer
